import Mathlib

/-!
# Dopant diffusion along grain boundaries: effective diffusivity and grain–boundary exchange

A dopant diffuses along x, parallel to the grain boundaries of polysilicon, with constant coefficients and no drift. Ds and Dbs are the diffusivities in grains and boundaries, Del = Dbs − Ds, gs is the boundaries' volume fraction, and ss the segregation coefficient (equilibrium ratio of boundary to grain concentration). Both pdef and ps denote the boundaries' equilibrium share of the dopant; Hart and De denote the effective diffusivity. Atoms enter the boundaries at rate ps/taus and leave at rate (1 − ps)/taus, where taus is the exchange time. The boundaries' share at time tp is ft, initially f0. The dose Q starts as a thin sheet at x = 0. For an equilibrium start (f0 = ps), the mean square width is 2·De·tp, and w2 is the boundaries' contribution to it, ∫x²w dx/Q, with w the boundary dopant per film volume.
-/

open Real

namespace DopantDiffusionAlongGrainBoundariesEffective

/-- With the equilibrium boundary share pdef = gs·ss/(1 − gs + gs·ss), the effective diffusivity ((1 − gs)·Ds + gs·ss·Dbs)/(1 − gs + gs·ss) equals Ds + pdef·(Dbs − Ds). -/
theorem effective_diffusivity_in_terms_of_boundary_share (gs Ds Dbs ss Hart pdef : ℝ) (hgs : 0 < gs) (hDs : 0 < Ds) (hDbs : 0 < Dbs)
    (hss : 0 < ss) (hne : 1 - gs + gs * ss ≠ 0)
    (eHart : Hart = ((1 - gs) * Ds + gs * ss * Dbs) / (1 - gs + gs * ss))
    (epdef : pdef = gs * ss / (1 - gs + gs * ss)) :
    Ds + pdef * (Dbs - Ds) = Hart := by
  subst epdef eHart
  field_simp
  ring

/-- The boundary share ft = ps + (f0 − ps)·exp(−tp/taus) satisfies the exchange equation: its time derivative is the gain from the grains, (ps/taus)·(1 − ft), minus the loss to them, ((1 − ps)/taus)·ft. -/
theorem exponential_boundary_share_solves_exchange_equation (ps f0 tp taus ft : ℝ) (hps : 0 < ps) (hf0 : 0 < f0) (htp : 0 < tp) (htaus : 0 < taus)
    (eft : ft = ps + (f0 - ps) * exp ((-tp) / taus)) :
    deriv (fun tp ↦ ps + (f0 - ps) * exp ((-tp) / taus)) tp = ps / taus * (1 - ft) - (1 - ps) / taus * ft := by
  subst eft
  have hder : HasDerivAt (fun tp ↦ ps + (f0 - ps) * exp ((-tp) / taus)) _ tp :=
    (((hasDerivAt_id' _).fun_neg.div_const taus).exp.const_mul (f0 - ps)).const_add ps
  rw [hder.deriv]
  ring

/-- The boundaries' volume fraction gs, which is their share of the dopant at uniform concentration, minus their equilibrium share pdef equals gs·(1 − gs)·(1 − ss)/(1 − gs + gs·ss). -/
theorem volume_fraction_minus_equilibrium_boundary_share (gs ss pdef : ℝ) (hgs : 0 < gs) (hss : 0 < ss) (hne : 1 - gs + gs * ss ≠ 0)
    (epdef : pdef = gs * ss / (1 - gs + gs * ss)) :
    gs - pdef = gs * (1 - gs) * (1 - ss) / (1 - gs + gs * ss) := by
  subst epdef
  field_simp
  ring

/-- With De = Ds + ps·Del, the expression w2 = 2·ps·De·tp + 2·ps·(1 − ps)·Del·taus·(1 − exp(−tp/taus)) has a time derivative equal to the boundary diffusion term 2·(Ds + Del)·ps plus the exchange term (2·ps·De·tp − w2)/taus. -/
theorem boundary_second_moment_solves_rate_equation (ps Ds Del tp taus De w2 : ℝ) (hps : 0 < ps) (hDs : 0 < Ds) (hDel : 0 < Del)
    (htp : 0 < tp) (htaus : 0 < taus) (eDe : De = Ds + ps * Del)
    (ew2 : w2 = 2 * ps * De * tp + 2 * ps * (1 - ps) * Del * taus * (1 - exp ((-tp) / taus))) :
    deriv (fun tp ↦ 2 * ps * (Ds + ps * Del) * tp + 2 * ps * (1 - ps) * Del * taus * (1 - exp ((-tp) / taus))) tp = 2 * (Ds + Del) * ps + (2 * ps * De * tp - w2) / taus := by
  subst ew2 eDe
  have hder : HasDerivAt (fun tp ↦ 2 * ps * (Ds + ps * Del) * tp + 2 * ps * (1 - ps) * Del * taus * (1 - exp ((-tp) / taus))) _ tp :=
    ((hasDerivAt_id' _).const_mul (2 * ps * (Ds + ps * Del))).fun_add ((((hasDerivAt_id' _).fun_neg.div_const taus).exp.const_sub 1).const_mul (2 * ps * (1 - ps) * Del * taus))
  rw [hder.deriv]
  field_simp
  ring

end DopantDiffusionAlongGrainBoundariesEffective
